import Mathlib

/-!
# Interdiffusion in a binary liquid and the correction to the Darken form

In a classical binary liquid of N particles with conserved, zero total momentum, the interdiffusion coefficient is ΦΛ, with thermodynamic factor Φ and kinetic factor Λ = x₂D₁ + x₁D₂ + x₁x₂(f₁₁ + f₂₂ − 2f₁₂). Here f_ab is the time-integrated velocity correlation of distinct particles of species a and b, summed over pairs and divided by 3Nx_a x_b. The Darken form drops these terms.

Below, x and 1 − x are the mole fractions x₁, x₂; p1, p2 the particle masses m₁, m₂; d1, d2 the self-diffusion coefficients D₁, D₂; g11, g22 are f₁₁, f₂₂; ff is −f₁₂.

In a Langevin model with pair frictions ζ_ab/N, q11, q12, q22 are ζ₁₁, ζ₁₂, ζ₂₂, and y1, y2 are the total frictions z₁, z₂ on one particle of each species. Its results for N → ∞, Λ = k_BT/ζ₁₂ and D_a = k_BT/z_a, are taken as given.
-/

open Real

namespace InterdiffusionInABinaryLiquidAnd

/-- Assume the momentum sum rules m₁(D₁ + x₁f₁₁) + m₂x₂f₁₂ = 0 and m₂(D₂ + x₂f₂₂) + m₁x₁f₁₂ = 0, with f₁₂ < 0. Then the kinetic factor x₂D₁ + x₁D₂ + x₁x₂(f₁₁ + f₂₂ − 2f₁₂) equals −(x₁m₁ + x₂m₂)² f₁₂/(m₁m₂). -/
theorem kinetic_factor_from_cross_correlation (x p1 p2 d1 d2 ff g11 g22 : ℝ) (hx : 0 < x) (hp1 : 0 < p1) (hp2 : 0 < p2) (hd1 : 0 < d1)
    (hd2 : 0 < d2) (hff : 0 < ff) (hne : 1 - x ≠ 0) (hne1 : p2 * (1 - x) ≠ 0)
    (eg11 : g11 = (-d1) / x + p2 * (1 - x) * ff / (p1 * x))
    (eg22 : g22 = (-d2) / (1 - x) + p1 * x * ff / (p2 * (1 - x))) :
    (1 - x) * d1 + x * d2 + x * (1 - x) * (g11 + g22 + 2 * ff) = (x * p1 + (1 - x) * p2) ^ 2 * ff / (p1 * p2) := by
  subst eg22 eg11
  field_simp
  ring

/-- The total frictions z₁ = x₁ζ₁₁ + x₂ζ₁₂ and z₂ = x₁ζ₁₂ + x₂ζ₂₂ satisfy z₁z₂ − ζ₁₂(x₁z₁ + x₂z₂) = x₁x₂(ζ₁₁ζ₂₂ − ζ₁₂²). -/
theorem total_frictions_determinant_identity (x q11 q12 q22 y1 y2 : ℝ) (hx : 0 < x) (hq11 : 0 < q11) (hq12 : 0 < q12) (hq22 : 0 < q22)
    (ey1 : y1 = x * q11 + (1 - x) * q12) (ey2 : y2 = x * q12 + (1 - x) * q22) :
    y1 * y2 - q12 * (x * y1 + (1 - x) * y2) = x * (1 - x) * (q11 * q22 - q12 ^ 2) := by
  subst ey2 ey1
  ring

/-- With z₁ = x₁ζ₁₁ + x₂ζ₁₂ and z₂ = x₁ζ₁₂ + x₂ζ₂₂, the difference 1/ζ₁₂ − x₂/z₁ − x₁/z₂, which in the Langevin model is (Λ − x₂D₁ − x₁D₂)/(k_BT), equals x₁x₂(ζ₁₁ζ₂₂ − ζ₁₂²)/(ζ₁₂z₁z₂). -/
theorem darken_correction_in_terms_of_frictions (x q11 q12 q22 y1 y2 : ℝ) (hx : 0 < x) (hq11 : 0 < q11) (hq12 : 0 < q12) (hq22 : 0 < q22)
    (hne : y1 ≠ 0) (hne1 : y2 ≠ 0) (hne2 : q12 * y1 * y2 ≠ 0)
    (ey1 : y1 = x * q11 + (1 - x) * q12) (ey2 : y2 = x * q12 + (1 - x) * q22) :
    1 / q12 - (1 - x) / y1 - x / y2 = x * (1 - x) * (q11 * q22 - q12 ^ 2) / (q12 * y1 * y2) := by
  subst ey2 ey1
  grind

end InterdiffusionInABinaryLiquidAnd
